import Mathlib

/-!
# Undercooling of a silicon (111) facet in polynuclear growth

A silicon (111) facet grows from the melt by polynuclear growth. Let b be the isotropic step free energy per length, hh the layer height, ll the latent heat per volume, tm the melting temperature, kk Boltzmann's constant and dd the undercooling. To leading order in dd/tm, a circular island of radius r costs W(r) = 2π·r·b − π·r²·hh·ll·dd/tm; its critical radius is rc = b·tm/(hh·ll·dd). The growth rate V is taken proportional to exp(−W(rc)/(3·kk·tm)).

In the second theorem the undercooling is called t, and the prefactor varies as a power of it with exponent pp: V = V₀·(t/tc)^pp·exp(−bb/t). Here tc is the undercooling at a calibration pull rate, V₀ the prefactor there, and bb the temperature scale π·b²/(3·kk·hh·ll). Thus ln(V/V₀) = pp·ln(t/tc) − bb/t. All parameters and the undercooling are positive.
-/

open Real

namespace UndercoolingOfASiliconFacetIn

/-- The free energy of an island of critical radius rc, divided by 3·kk·tm, equals π·b²/(3·kk·hh·ll·dd), which is inversely proportional to the undercooling dd. -/
theorem growth_exponent_at_critical_radius (b hh ll dd tm kk rc : ℝ) (hb : 0 < b) (hhh : 0 < hh) (hll : 0 < ll) (hdd : 0 < dd)
    (htm : 0 < tm) (hkk : 0 < kk) (erc : rc = b * tm / (hh * ll * dd)) :
    (2 * π * rc * b - π * rc ^ 2 * hh * ll * dd / tm) / (3 * kk * tm) = π * b ^ 2 / (3 * kk * hh * ll * dd) := by
  subst erc
  field_simp
  ring

/-- The undercooling t times the derivative of ln(V/V₀) = pp·ln(t/tc) − bb/t with respect to t equals bb/t + pp. That is, d ln V/d ln t = bb/t + pp for the growth law with a power-law prefactor. -/
theorem log_slope_of_growth_rate_with_undercooling (t tc bb pp : ℝ) (ht : 0 < t) (htc : 0 < tc) (hbb : 0 < bb) (hpp : 0 < pp) :
    t * deriv (fun t ↦ pp * log (t / tc) - bb / t) t = bb / t + pp := by
  have hder : HasDerivAt (fun t ↦ pp * log (t / tc) - bb / t) _ t :=
    ((((hasDerivAt_id' _).div_const tc).log (by positivity)).const_mul pp).fun_sub ((hasDerivAt_const _ bb).fun_div (hasDerivAt_id' _) (by positivity))
  rw [hder.deriv]
  field_simp
  ring

end UndercoolingOfASiliconFacetIn
